import Mathlib

/-!
# Tungsten deposition starved of WF₆: reaction orders and responses to doubling

Tungsten grows by WF₆ + 3H₂ → W + 6HF at fixed temperature T. Hydrogen (dissociatively) and WF₆ adsorb in Langmuir equilibrium on separate sites, with constants K_H, K_W and pressures P_H₂, P_W. Here q = K_H·P_H₂, y = K_W·P_W, and ths is the hydrogen coverage, approximately √q when sparse. A slow step joining adsorbed H and fluoride, with rate constant k, then gives the rate per area R = k√q·y/(1+y).

In a well-mixed ideal gas, the WF₆ feed Φ divides between the growing area A and a pump of volumetric speed S: Φ = AR + S·P_W/(k_B·T). Far below saturation, R = c·P_W with c = k·K_W·√q, so R = cΦ/(w+v), where w = Ac and v = S/(k_B·T). Xl = w/(w+v) is the conversion AR/Φ in this limit, before doubling. When one of P_H₂, A, S doubles, the others and Φ stay fixed.
-/

open Real

namespace TungstenDepositionStarvedOfWfReaction

/-- The hydrogen coverage ths = √q/(1+√q) satisfies the equilibrium condition for dissociative adsorption, q(1−ths)² = ths². -/
theorem coverage_satisfies_dissociative_langmuir_equilibrium (q ths : ℝ) (hq : 0 < q) (eths : ths = √q / (1 + √q)) :
    q * (1 - ths) ^ 2 = ths ^ 2 := by
  subst eths
  field_simp
  rw [Real.sq_sqrt (by positivity)]
  ring

/-- The order in WF₆, the logarithmic derivative of its coverage y/(1+y) with respect to ln y, is 1/(1+y). -/
theorem wf6_order_eq_one_div_one_add (y : ℝ) (hy : 0 < y) :
    y * deriv (fun y ↦ log (y / (1 + y))) y = 1 / (1 + y) := by
  have hder : HasDerivAt (fun y ↦ log (y / (1 + y))) _ y :=
    ((hasDerivAt_id' _).fun_div ((hasDerivAt_id' _).const_add 1) (by positivity)).log (by positivity)
  rw [hder.deriv]
  field_simp
  ring

/-- At fixed WF₆ pressure, the sparse-coverage rate law R/k = √q·y/(1+y) has order 1/2 in hydrogen. -/
theorem hydrogen_order_half_at_fixed_wf6_pressure (q y : ℝ) (hq : 0 < q) (hy : 0 < y) :
    q * deriv (fun q ↦ log (√q * y / (1 + y))) q = 1 / 2 := by
  have hder : HasDerivAt (fun q ↦ log (√q * y / (1 + y))) _ q :=
    ((((hasDerivAt_id' _).sqrt (by positivity)).mul_const y).div_const (1 + y)).log (by positivity)
  rw [hder.deriv]
  grind

/-- Far below WF₆ saturation, the factor √2(w+v)/(√2·w+v) by which the rate changes on doubling the hydrogen pressure equals √2/(1+(√2−1)Xl). -/
theorem rate_factor_on_doubling_hydrogen_pressure (w v Xl : ℝ) (hw : 0 < w) (hv : 0 < v) (hne : 1 + (√2 - 1) * Xl ≠ 0)
    (eXl : Xl = w / (w + v)) :
    √2 * (w + v) / (√2 * w + v) = √2 / (1 + (√2 - 1) * Xl) := by
  subst eXl
  grind

/-- Far below WF₆ saturation, the factor (w+v)/(2w+v) by which the rate per area changes on doubling the growing area equals 1/(1+Xl). -/
theorem rate_factor_on_doubling_area (w v Xl : ℝ) (hw : 0 < w) (hv : 0 < v) (eXl : Xl = w / (w + v)) :
    (w + v) / (2 * w + v) = 1 / (1 + Xl) := by
  subst eXl
  field_simp
  ring

/-- Far below WF₆ saturation, the factor (w+v)/(w+2v) by which the rate changes on doubling the pumping speed equals 1/(2−Xl). -/
theorem rate_factor_on_doubling_pumping_speed (w v Xl : ℝ) (hw : 0 < w) (hv : 0 < v) (hne : 2 - Xl ≠ 0) (eXl : Xl = w / (w + v)) :
    (w + v) / (w + 2 * v) = 1 / (2 - Xl) := by
  subst eXl
  grind

end TungstenDepositionStarvedOfWfReaction
